import Mathlib

/-!
# Oscillation threshold of a single-plug pulsating heat pipe

A liquid plug (length Lls, density rls, kinematic viscosity nus) with Poiseuille drag confines isothermal ideal vapour (at rest: length Lvs, pressure ps, density rvs) in a tube of diameter Ds and cross-section As. The meniscus displacement xs lengthens the bubble and the wetted wall (rest length els). Vapour condenses there with specific latent heat hs and heat flux qs = U(Tv−Tc), the condensation coefficient times the vapour–wall temperature difference. A constant supply balances condensation at rest. mdot is the vapour mass's time derivative, ys is the excess vapour mass divided by rvs·As, and ee scales the disturbance.

Linearised motions proportional to exp(s·t) require P(s) = s³+γs²+ω₀²s+ω₀²σ = 0, with damping rate γ = 32·nus/Ds² (gsym, gg), condensation rate σ = 4·qs/(rvs·hs·Ds) (sigsym, sg) and gas-spring angular frequency ω₀ = √(ps/(rls·Lls·Lvs)) (w). ss stands for s.
-/

open Real

namespace OscillationThresholdOfASinglePlug

/-- In a circular tube, the Poiseuille drag coefficient 8π·rls·nus·Lls divided by the plug mass rls·As·Lls equals the damping rate 32·nus/Ds². -/
theorem poiseuille_drag_coefficient_per_plug_mass (Ds nus rls Lls As : ℝ) (hDs : 0 < Ds) (hnus : 0 < nus) (hrls : 0 < rls) (hLls : 0 < Lls)
    (eAs : As = π * Ds ^ 2 / 4) :
    8 * π * rls * nus * Lls / (rls * As * Lls) = 32 * nus / Ds ^ 2 := by
  subst eAs
  field_simp
  ring

/-- For a positive displacement xs, the constant supply minus the condensation on the wetted length els + xs gives the vapour mass rate mdot = −rvs·As·σ·xs. -/
theorem vapour_mass_rate_proportional_to_displacement (xs Ds rvs qs hs els As mdot sigsym : ℝ) (hxs : 0 < xs) (hDs : 0 < Ds) (hrvs : 0 < rvs)
    (hqs : 0 < qs) (hhs : 0 < hs) (hels : 0 < els) (eAs : As = π * Ds ^ 2 / 4)
    (emdot : mdot = π * Ds * els * qs / hs - π * Ds * (els + xs) * qs / hs)
    (esigsym : sigsym = 4 * qs / (rvs * hs * Ds)) :
    mdot = (-rvs) * As * sigsym * xs := by
  subst esigsym emdot eAs
  field_simp
  ring

/-- For positive xs and ys, the vapour pressure ps·(Lvs + ee·ys)/(Lvs + ee·xs) has derivative ps·(ys − xs)/Lvs with respect to ee at ee = 0. -/
theorem first_order_vapour_pressure_change (xs Lvs ps ys : ℝ) (hxs : 0 < xs) (hLvs : 0 < Lvs) (hps : 0 < ps) (hys : 0 < ys)
    (hne : Lvs + 0 * xs ≠ 0) :
    deriv (fun ee ↦ ps * (Lvs + ee * ys) / (Lvs + ee * xs)) 0 = ps * (ys - xs) / Lvs := by
  have hder : HasDerivAt (fun ee ↦ ps * (Lvs + ee * ys) / (Lvs + ee * xs)) _ 0 :=
    ((((hasDerivAt_id' _).mul_const ys).const_add Lvs).const_mul ps).fun_div (((hasDerivAt_id' _).mul_const xs).const_add Lvs) (by positivity)
  rw [hder.deriv]
  field_simp
  ring

/-- When the condensation rate σ equals the damping rate γ, the characteristic cubic factors as P(s) = (s + γ)(s² + ω₀²), stated here for positive real s. -/
theorem characteristic_cubic_factors_at_equal_rates (ss w gg : ℝ) (hss : 0 < ss) (hw : 0 < w) (hgg : 0 < gg) :
    ss ^ 3 + gg * ss ^ 2 + w ^ 2 * ss + w ^ 2 * gg = (ss + gg) * (ss ^ 2 + w ^ 2) := by
  ring

/-- At s = −γ, the characteristic cubic takes the value ω₀²(σ − γ). -/
theorem characteristic_cubic_at_minus_damping_rate (w gg sg : ℝ) (hw : 0 < w) (hgg : 0 < gg) (hsg : 0 < sg) :
    (-gg) ^ 3 + gg * (-gg) ^ 2 + w ^ 2 * (-gg) + w ^ 2 * sg = w ^ 2 * (sg - gg) := by
  ring

/-- At the threshold heat flux 8·nus·rvs·hs/Ds, the condensation rate σ equals the damping rate γ. -/
theorem condensation_rate_equals_damping_rate_at_threshold_flux (Ds nus rvs hs gsym : ℝ) (hDs : 0 < Ds) (hnus : 0 < nus) (hrvs : 0 < rvs) (hhs : 0 < hs)
    (egsym : gsym = 32 * nus / Ds ^ 2) :
    4 * (8 * nus * rvs * hs / Ds) / (rvs * hs * Ds) = gsym := by
  subst egsym
  field_simp
  ring

end OscillationThresholdOfASinglePlug
